import Mathlib

/-!
# Ion-driven removal of a chlorinated surface with residual sputtering

A flat crystal surface carries chlorine bound to its metal atoms M. The chlorine supply is closed and ions of fixed energy and angle arrive. The surface is a mosaic of fully chlorinated and bare areas, both struck with the same fluence. On chlorinated area each removed M atom leaves as MClₓ, the only way chlorine is lost; on bare area M atoms are sputtered without chlorine.

F is the ion fluence (ions per unit area) since the start of the ion step, N0 the initial number of bound Cl atoms per unit area, and x the number of Cl atoms per product molecule. Y and Y0 are the constant numbers of M atoms removed per ion on chlorinated and bare surface. Rsym is the total number of M atoms removed per unit area up to F. The chlorinated area fraction is exp(−xYF/N0), and u = xYF/N0 is the dimensionless fluence.
-/

open Real

namespace IonDrivenRemovalOfAChlorinated

/-- The density of bound chlorine, N0·exp(−xYF/N0), has the derivative −xY·exp(−xYF/N0) with respect to fluence. This is −xY times the chlorinated area fraction. -/
theorem deriv_bound_chlorine_wrt_fluence (x Y N0 F : ℝ) (hx : 0 < x) (hY : 0 < Y) (hN0 : 0 < N0) (hF : 0 < F) :
    deriv (fun F ↦ N0 * exp ((-x) * Y * F / N0)) F = (-x) * Y * exp ((-x) * Y * F / N0) := by
  have hder : HasDerivAt (fun F ↦ N0 * exp ((-x) * Y * F / N0)) _ F :=
    (((hasDerivAt_id' _).const_mul ((-x) * Y)).div_const N0).exp.const_mul N0
  rw [hder.deriv]
  field_simp

/-- The sum of the M atoms removed as chloride and those sputtered from bare area equals N0/x times an expression in the yield ratio Y0/Y and the dimensionless fluence xYF/N0 alone. -/
theorem total_removal_in_yield_ratio_and_dimensionless_fluence (x Y Y0 N0 F Rsym : ℝ) (hx : 0 < x) (hY : 0 < Y) (hY0 : 0 < Y0) (hN0 : 0 < N0)
    (hF : 0 < F)
    (eRsym : Rsym = N0 / x * (1 - exp ((-x) * Y * F / N0)) + Y0 * (F - N0 / (x * Y) * (1 - exp ((-x) * Y * F / N0)))) :
    Rsym = N0 / x * ((1 - Y0 / Y) * (1 - exp ((-x) * Y * F / N0)) + Y0 / Y * x * Y * F / N0) := by
  subst eRsym
  field_simp
  ring

/-- The share of the fluence that has fallen on chlorinated area, (1 − exp(−u))/u, has the derivative ((1 + u)·exp(−u) − 1)/u² with respect to the dimensionless fluence u, for u > 0. -/
theorem deriv_fluence_share_on_chlorinated_area (u : ℝ) (hu : 0 < u) :
    deriv (fun u ↦ (1 - exp (-u)) / u) u = ((1 + u) * exp (-u) - 1) / u ^ 2 := by
  have hder : HasDerivAt (fun u ↦ (1 - exp (-u)) / u) _ u :=
    ((hasDerivAt_id' _).fun_neg.exp.const_sub 1).fun_div (hasDerivAt_id' _) (by positivity)
  rw [hder.deriv]
  ring

end IonDrivenRemovalOfAChlorinated
